import Mathlib

/-!
# Phonon damping by holes: mass ratios and the absorption–emission balance

A zone-centre optical phonon of angular frequency ω is absorbed by holes in a cubic semiconductor such as doped diamond. The heavy-hole and light-hole bands are isotropic and parabolic, without spin–orbit coupling. Absorption lifts a hole from the heavy to the light band at fixed wavevector; at resonance the two hole energies, counted from the band edge, differ by ħω.

The light-hole mass is m1, and d1 is the heavy-hole mass minus the light-hole mass, so the heavy-hole mass is m1 + d1. The transition mass μ is defined by 1/μ = 1/m1 − 1/(m1 + d1). At resonance the heavy-hole energy is ħω·μ/(m1 + d1) and the light-hole energy is ħω·μ/m1.

The number of phonons is nn; fa and fb are the occupations by holes of the heavy and light states at the resonant wavevector. Rates are given without their common prefactor.
-/

open Real

namespace PhononDampingByHolesMassRatios

/-- The heavy-hole energy at resonance, in units of the phonon energy, is μ/(m1 + d1). This equals one divided by the heavy-to-light mass ratio minus one. -/
theorem heavy_hole_resonance_energy_ratio (m1 d1 : ℝ) (hm1 : 0 < m1) (hd1 : 0 < d1) (hne : 1 / m1 - 1 / (m1 + d1) ≠ 0)
    (hne1 : (m1 + d1) / m1 - 1 ≠ 0) :
    1 / (1 / m1 - 1 / (m1 + d1)) / (m1 + d1) = 1 / ((m1 + d1) / m1 - 1) := by
  field_simp

/-- The light-hole energy at resonance, in units of the phonon energy, is μ/m1. This equals one divided by one minus the light-to-heavy mass ratio. -/
theorem light_hole_resonance_energy_ratio (m1 d1 : ℝ) (hm1 : 0 < m1) (hd1 : 0 < d1) (hne : 1 / m1 - 1 / (m1 + d1) ≠ 0)
    (hne1 : 1 - m1 / (m1 + d1) ≠ 0) :
    1 / (1 / m1 - 1 / (m1 + d1)) / m1 = 1 / (1 - m1 / (m1 + d1)) := by
  field_simp

/-- Phonon absorption minus total emission equals the phonon number times the occupation difference fa − fb, minus the spontaneous-emission term fb(1 − fa). -/
theorem absorption_minus_emission_balance (nn fa fb : ℝ) (hnn : 0 < nn) (hfa : 0 < fa) (hfb : 0 < fb) :
    nn * fa * (1 - fb) - (nn + 1) * fb * (1 - fa) = nn * (fa - fb) - fb * (1 - fa) := by
  ring

end PhononDampingByHolesMassRatios
